import Mathlib

/-!
# Spin-dependent recombination in the Kaplan–Solomon–Mott pair model: yield, resonance signal and line shape

In the Kaplan–Solomon–Mott model, pairs of an electron and a paramagnetic centre form with random spins, dissociate at rate ds and recombine from the singlet at rate rs; lam = rs/ds. For well-separated resonances the yield (fraction recombining) is taken as Ym = Y(m) = lam(1+2m)/(2[lam+2+m(lam+4)]), where m is the parallel–antiparallel mixing rate divided by ds. Spin relaxation (time T₁) contributes m0 = 1/(ds·T₁), microwaves w = Wsym/ds. Wsym is the microwave mixing rate, Om the electron's Rabi frequency, De its detuning, ga = ds+rs/4+2/T₁ the coherence decay rate, Ws = 1/T₁+ds(lam+2)/(lam+4) the half-saturation mixing rate, ssym the saturation parameter.

For pairs without microwaves or relaxation, dl is the Larmor frequency difference, ħ·Js·S₁·S₂ the exchange term, Gam = ds+rs/2 the singlet–T₀ coherence decay rate, Yeta the yield and etaS its fractional reduction from Y(0). Frequencies are angular.
-/

open Real

namespace SpinDependentRecombinationInTheKaplan

/-- Without mixing of parallel and antiparallel pairs (m = 0), the yield formula reduces to Y(0) = lam/(2(lam+2)). -/
theorem yield_at_zero_mixing (lam : ℝ) (hlam : 0 < lam) (hne : 2 * (lam + 2 + 0 * (lam + 4)) ≠ 0) :
    lam * (1 + 2 * 0) / (2 * (lam + 2 + 0 * (lam + 4))) = lam / (2 * (lam + 2)) := by
  ring

/-- The yields at the reduced mixing rates m and m0 differ by Y(m) − Y(m0) = lam²(m − m0)/(2[lam+2+m(lam+4)][lam+2+m0(lam+4)]). -/
theorem yield_difference_between_mixing_rates (lam m m0 Ym : ℝ) (hlam : 0 < lam) (hm : 0 < m) (hm0 : 0 < m0)
    (eYm : Ym = lam * (1 + 2 * m) / (2 * (lam + 2 + m * (lam + 4)))) :
    Ym - lam * (1 + 2 * m0) / (2 * (lam + 2 + m0 * (lam + 4))) = lam ^ 2 * (m - m0) / (2 * (lam + 2 + m * (lam + 4)) * (lam + 2 + m0 * (lam + 4))) := by
  subst eYm
  field_simp
  ring

/-- When microwaves raise the reduced mixing rate from m0 to m0 + w, the relative change of the yield is lam/((lam+4)(1+2·m0)) times the saturation factor w/(w + m0 + (lam+2)/(lam+4)). -/
theorem relative_yield_change_saturation_law (lam m0 w : ℝ) (hlam : 0 < lam) (hm0 : 0 < m0) (hw : 0 < w) :
    lam * (1 + 2 * (m0 + w)) / (2 * (lam + 2 + (m0 + w) * (lam + 4))) / (lam * (1 + 2 * m0) / (2 * (lam + 2 + m0 * (lam + 4)))) - 1 = lam / ((lam + 4) * (1 + 2 * m0)) * w / (w + m0 + (lam + 2) / (lam + 4)) := by
  field_simp
  ring

/-- With Wsym = Om²·ga/(2(ga²+De²)) and ssym = Om²/(2·ga·Ws), the saturation factor Wsym/(Wsym+Ws) at positive detuning De equals the Lorentzian ssym·ga²/(De² + ga²(1+ssym)). -/
theorem saturation_factor_is_lorentzian_in_detuning (Om De ga Ws Wsym ssym : ℝ) (hOm : 0 < Om) (hDe : 0 < De) (hga : 0 < ga) (hWs : 0 < Ws)
    (eWsym : Wsym = Om ^ 2 * ga / (2 * (ga ^ 2 + De ^ 2)))
    (essym : ssym = Om ^ 2 / (2 * ga * Ws)) :
    Wsym / (Wsym + Ws) = ssym * ga ^ 2 / (De ^ 2 + ga ^ 2 * (1 + ssym)) := by
  subst essym eWsym
  field_simp
  ring

/-- For positive dl and Js, write k = dl²·Gam/(2(Gam²+Js²)) for the singlet–T₀ mixing rate. The undriven yield rs(ds+2k)/(4[ds(rs+ds)+k(rs+2·ds)]) then equals lam/(2(lam+2)) times 1 − etaS, where etaS = rs·ds/(2[ds(rs+ds) + dl²·Gam²/(Gam²+Js²)]). -/
theorem undriven_yield_with_exchange_factorises (rs ds dl Js Gam etaS Yeta : ℝ) (hrs : 0 < rs) (hds : 0 < ds) (hdl : 0 < dl)
    (hJs : 0 < Js) (eGam : Gam = ds + rs / 2)
    (eetaS : etaS = rs * ds / (2 * (ds * (rs + ds) + dl ^ 2 * Gam ^ 2 / (Gam ^ 2 + Js ^ 2))))
    (eYeta : Yeta = rs / ds / (2 * (rs / ds + 2)) * (1 - etaS)) :
    rs * (ds + 2 * (dl ^ 2 * Gam / (2 * (Gam ^ 2 + Js ^ 2)))) / (4 * (ds * (rs + ds) + dl ^ 2 * Gam / (2 * (Gam ^ 2 + Js ^ 2)) * (rs + 2 * ds))) = Yeta := by
  subst eYeta eetaS eGam
  field_simp
  ring

/-- The singlet–T₀ coherence decay rate Gam = ds + rs/2 satisfies Gam² − 2·rs·ds = (ds − rs/2)². -/
theorem coherence_decay_rate_square_identity (rs ds Gam : ℝ) (hrs : 0 < rs) (hds : 0 < ds) (eGam : Gam = ds + rs / 2) :
    Gam ^ 2 - 2 * rs * ds = (ds - rs / 2) ^ 2 := by
  subst eGam
  ring

/-- At zero Larmor difference, the undriven yield Y(0)·(1 − etaS) reduces to lam/(4(lam+1)), with lam = rs/ds, for any positive exchange frequency Js. -/
theorem undriven_yield_at_equal_larmor_frequencies (rs ds Js : ℝ) (hrs : 0 < rs) (hds : 0 < ds) (hJs : 0 < Js)
    (hne : 2 * (ds * (rs + ds) + 0 ^ 2 * (ds + rs / 2) ^ 2 / ((ds + rs / 2) ^ 2 + Js ^ 2)) ≠ 0) :
    rs / ds / (2 * (rs / ds + 2)) * (1 - rs * ds / (2 * (ds * (rs + ds) + 0 ^ 2 * (ds + rs / 2) ^ 2 / ((ds + rs / 2) ^ 2 + Js ^ 2)))) = rs / ds / (4 * (rs / ds + 1)) := by
  field_simp
  ring

end SpinDependentRecombinationInTheKaplan
